import Mathlib

/-!
# Guaranteed rate of a shortened BCH code as a function of its parity overhead

A flash sector stores k data bits together with r parity bits, so its code rate is k/(k + r). A shortened binary BCH code over the field GF(2^m) corrects every pattern of at most t bit errors with r ≤ mt, provided that k + mt ≤ 2^m − 1. Its rate is then at least R₀ = k/(k + mt), the guaranteed rate. These coding facts are premises here.

In the theorems, x is the overhead mt/k, treated as a positive real variable, and 1 / (1 + x) is R₀. The function log is the natural logarithm and deriv is the derivative with respect to x, so x times the derivative of log (1 / (1 + x)) is the logarithmic slope d ln R₀ / d ln x.
-/

open Real

namespace GuaranteedRateOfAShortenedBch

/-- For every overhead x > 0, the guaranteed rate 1/(1 + x) equals 1 − x plus the exact remainder x²/(1 + x). -/
theorem guaranteed_rate_small_overhead_form (x : ℝ) (hx : 0 < x) :
    1 / (1 + x) = 1 - x + x ^ 2 / (1 + x) := by
  field_simp
  ring

/-- For every overhead x > 0, the guaranteed rate 1/(1 + x) equals 1/x − 1/x² plus the exact remainder 1/(x²(1 + x)). -/
theorem guaranteed_rate_large_overhead_form (x : ℝ) (hx : 0 < x) :
    1 / (1 + x) = 1 / x - 1 / x ^ 2 + 1 / (x ^ 2 * (1 + x)) := by
  field_simp
  ring

/-- For every overhead x > 0, the logarithmic slope x · d(ln R₀)/dx of the guaranteed rate R₀ = 1/(1 + x) equals −x/(1 + x). -/
theorem guaranteed_rate_logarithmic_slope (x : ℝ) (hx : 0 < x) :
    x * deriv (fun x ↦ log (1 / (1 + x))) x = (-x) / (1 + x) := by
  have hder : HasDerivAt (fun x ↦ log (1 / (1 + x))) _ x :=
    ((hasDerivAt_const _ 1).fun_div ((hasDerivAt_id' _).const_add 1) (by positivity)).log (by positivity)
  rw [hder.deriv]
  field_simp
  ring

end GuaranteedRateOfAShortenedBch
